import Mathlib

/-!
# Apex displacement of a chevron strain gauge

Two beams of length L and in-plane width w, cut from a silicon nitride film, run from rigid anchors to a shared apex, each at angle q to the anchor line. The mismatch strain em gives a stress-free length L(1 + em), so em < 0 means tension. Linear, in-plane Euler–Bernoulli theory is assumed, with r = w/L small.

On release the apex moves by dsol, counted positive away from the anchor line. Each beam's end deflects across its axis by dl = dsol·cos q, with profile dl·(3ξ² − 2ξ³), where ξ is the fractional distance from the anchor. Minimising the stretching plus bending energy gives dsol = em·L·sin q/(sin²q + r²cos²q), taken here as a premise. The gain G = dsol/(em·L) then obeys 1/G = (1 − r²)·sin q + r²/sin q, whose two terms are equal at sin q = r/√(1 − r²).
-/

open Real

namespace ApexDisplacementOfAChevronStrain

/-- At the apex end of the beam, ξ = 1, the cubic profile dl·(3ξ² − 2ξ³) equals the transverse end deflection dl. -/
theorem deflection_profile_at_apex_eq_end_deflection (dl : ℝ) (hdl : 0 < dl) :
    dl * (3 * 1 ^ 2 - 2 * 1 ^ 3) = dl := by
  ring

/-- At sin q = r/√(1 − r²), the gain 1/((1 − r²)·sin q + r²/sin q) equals 1/(2r√(1 − r²)), provided r > 0 and the denominators are nonzero. -/
theorem gain_at_angle_where_terms_balance (r : ℝ) (hr : 0 < r)
    (hne : (1 - r ^ 2) * (r / √(1 - r ^ 2)) + r ^ 2 / (r / √(1 - r ^ 2)) ≠ 0)
    (hne1 : √(1 - r ^ 2) ≠ 0) (hne2 : r / √(1 - r ^ 2) ≠ 0) (hne3 : 2 * r * √(1 - r ^ 2) ≠ 0) :
    1 / ((1 - r ^ 2) * (r / √(1 - r ^ 2)) + r ^ 2 / (r / √(1 - r ^ 2))) = 1 / (2 * r * √(1 - r ^ 2)) := by
  grind

/-- Replacing the mismatch strain em by −em at fixed length, width and angle changes the apex displacement from dsol to −dsol: the apex moves equally far in the opposite direction. -/
theorem reversing_strain_reverses_apex_displacement (L w em q dsol : ℝ) (hL : 0 < L) (hw : 0 < w) (hq : 0 < q)
    (hne : (sin q) ^ 2 + (w / L) ^ 2 * (cos q) ^ 2 ≠ 0)
    (edsol : dsol = em * L * sin q / ((sin q) ^ 2 + (w / L) ^ 2 * (cos q) ^ 2)) :
    (-em) * L * sin q / ((sin q) ^ 2 + (w / L) ^ 2 * (cos q) ^ 2) = -dsol := by
  subst edsol
  ring

end ApexDisplacementOfAChevronStrain
